import Mathlib

/-!
# Two algebraic steps in the Gauss–Kummer quadratic transformation

The Gauss–Kummer transformation of the hypergeometric function F with parameters a and b reads F(a, b; 2b; W) = (1+z)^(2a) F(a, a−b+½; b+½; z²), where W = 4z/(1+z)², |z| < 1, and 2b is not 0, −1, −2, …. It links two forms of the Fourier coefficients of the Coulomb interaction between charges on concentric coplanar circles, with z the ratio of inner to outer radius.

To derive it, one expands G(z) = (1+z)^(−2a) F(a, b; 2b; W) as Σ g_j z^j. The hypergeometric differential equation then gives the recurrence (j+2)(j+1+2b) g_(j+2) = [j(j−1) + (4a−2b+2)j + 2a(2a−2b+1)] g_j. The theorems are two algebraic steps of this derivation, with z, a, b and the index j taken as positive real numbers.
-/

open Real

namespace TwoAlgebraicStepsInTheGauss

/-- For z > 0, the transformed argument W = 4z/(1+z)² satisfies 1 − W = ((1−z)/(1+z))². -/
theorem one_sub_transformed_argument_eq_square (z W : ℝ) (hz : 0 < z) (eW : W = 4 * z / (1 + z) ^ 2) :
    1 - W = ((1 - z) / (1 + z)) ^ 2 := by
  subst eW
  field_simp
  ring

/-- For positive a, b and j, the factor j(j−1) + (4a−2b+2)j + 2a(2a−2b+1) that multiplies g_j in the recurrence equals (j+2a)(j+2a−2b+1). -/
theorem recurrence_coefficient_factorizes (a b j : ℝ) (ha : 0 < a) (hb : 0 < b) (hj : 0 < j) :
    j * (j - 1) + (4 * a - 2 * b + 2) * j + 2 * a * (2 * a - 2 * b + 1) = (j + 2 * a) * (j + 2 * a - 2 * b + 1) := by
  ring

end TwoAlgebraicStepsInTheGauss
